import Mathlib

/-!
# Liouville transformation: the slope of a Möbius map and the rescaled Morse coefficient

The Liouville transformation relates the Schrödinger equation ψ″ + I(x)ψ = 0 to a reference equation φ_zz + J(z)φ = 0 through a coordinate map z(x), with ψ = |z′|^(−1/2)φ and I = z′²J + ½{z,x}. The Schwarzian derivative {z,x} vanishes for Möbius maps. In the first theorem, p, q, u, v are the constants of the Möbius map z = (px + q)/(ux + v).

The second theorem concerns the Morse potential D(e^(−2ax) − 2e^(−ax)), with bond displacement x, reduced mass μ and energy E < 0. There, with ε = ħ²a²/(2μ), the symbols are p = √(D/ε) and s = √(−E/ε). The map z = e^(−ax) gives J(z) = −p² + 2p²/z + (1/4 − s²)/z², taken as given. Rescaling to y = 2pz is a Möbius map, so it only divides J by 4p².
-/

open Real

namespace LiouvilleTransformationTheSlopeOfA

/-- For positive x and positive constants p, q, u, v, the Möbius map (px + q)/(ux + v) has the derivative (pv − qu)/(ux + v)² with respect to x. -/
theorem mobius_map_slope (x p q u v : ℝ) (hx : 0 < x) (hp : 0 < p) (hq : 0 < q) (hu : 0 < u) (hv : 0 < v) :
    deriv (fun x ↦ (p * x + q) / (u * x + v)) x = (p * v - q * u) / (u * x + v) ^ 2 := by
  have hder : HasDerivAt (fun x ↦ (p * x + q) / (u * x + v)) _ x :=
    (((hasDerivAt_id' _).const_mul p).add_const q).fun_div (((hasDerivAt_id' _).const_mul u).add_const v) (by positivity)
  rw [hder.deriv]
  ring

/-- For positive y, s and p, the Morse reference coefficient J(z), evaluated at z = y/(2p) and divided by 4p², equals −1/4 + p/y + (1/4 − s²)/y², the coefficient of Whittaker's equation. -/
theorem rescaled_morse_coefficient_eq_whittaker_coefficient (y s p : ℝ) (hy : 0 < y) (hs : 0 < s) (hp : 0 < p) :
    ((-p ^ 2) + 2 * p ^ 2 / (y / (2 * p)) + (1 / 4 - s ^ 2) / (y / (2 * p)) ^ 2) / (4 * p ^ 2) = (-1) / 4 + p / y + (1 / 4 - s ^ 2) / y ^ 2 := by
  field_simp
  ring

end LiouvilleTransformationTheSlopeOfA
